import Mathlib

/-!
# Einstein A and B coefficients of a rovibrational line

An isolated diatomic molecule in a ¹Σ state emits and absorbs on one rovibrational line. The premises are electric-dipole coupling, Fermi's golden rule, and incoherent, isotropic, unpolarised radiation with constant mean photon number per mode across the line.

In SI units, hh is Planck's constant h, hb is ħ = h/(2π), ep the vacuum permittivity ε₀, cc the speed of light c, f the line frequency ν, w the angular frequency ω = 2πν, and Vb the quantisation volume V. The upper and lower degeneracies are gu = 2J′+1 and gl = 2J″+1. Ss is the line strength S, the squared dipole matrix element summed over upper and lower sublevels; y is any positive number.

The Einstein coefficients are A = 16π³ν³S/(3ε₀hc³·gu) for spontaneous emission, B_em = 2π²S/(3ε₀h²·gu) for stimulated emission and B_abs = 2π²S/(3ε₀h²·gl) for absorption. Both B coefficients refer to energy density per unit frequency ν.
-/

open Real

namespace EinsteinAAndBCoefficientsOf

/-- The product of the golden-rule factor 2π/ħ², the squared field amplitude per photon ħω/(2ε₀V) and the number Vω²/(2πc)³ of modes of one polarisation per unit angular frequency and solid angle equals ω³/(8π²ε₀ħc³). The volume V cancels. -/
theorem golden_rule_prefactor_independent_of_volume (hb ep cc w Vb : ℝ) (hhb : 0 < hb) (hep : 0 < ep) (hcc : 0 < cc) (hw : 0 < w)
    (hVb : 0 < Vb) :
    2 * π / hb ^ 2 * (hb * w / (2 * ep * Vb)) * (Vb * w ^ 2 / (2 * π * cc) ^ 3) = w ^ 3 / (8 * π ^ 2 * ep * hb * cc ^ 3) := by
  field_simp
  ring

/-- With ω = 2πν and ħ = h/(2π), the factor ω³/(3πε₀ħc³) that multiplies the squared dipole matrix element in the spontaneous rate between two sublevels equals 16π³ν³/(3ε₀hc³). -/
theorem spontaneous_rate_prefactor_in_terms_of_frequency (hh ep cc f : ℝ) (hhh : 0 < hh) (hep : 0 < ep) (hcc : 0 < cc) (hf : 0 < f) :
    (2 * π * f) ^ 3 / (3 * π * ep * (hh / (2 * π)) * cc ^ 3) = 16 * π ^ 3 * f ^ 3 / (3 * ep * hh * cc ^ 3) := by
  field_simp
  ring

/-- Multiplying ω²/(2πc)³, with ω = 2πν, by 2 for the polarisations, by the full solid angle 4π and by dω/dν = 2π gives 8πν²/c³, the number of modes per unit volume and unit frequency. -/
theorem mode_density_per_unit_volume_and_frequency (cc f : ℝ) (hcc : 0 < cc) (hf : 0 < f) :
    2 * 4 * π * (2 * π * f) ^ 2 * 2 * π / (2 * π * cc) ^ 3 = 8 * π * f ^ 2 / cc ^ 3 := by
  field_simp
  ring

/-- The coefficient A = 16π³ν³S/(3ε₀hc³·gu) divided by 8πhν³/c³ equals 2π²S/(3ε₀h²·gu), the stimulated-emission coefficient B_em. -/
theorem stimulated_emission_coefficient_from_einstein_a (hh ep cc f Ss gu : ℝ) (hhh : 0 < hh) (hep : 0 < ep) (hcc : 0 < cc) (hf : 0 < f)
    (hSs : 0 < Ss) (hgu : 0 < gu) :
    16 * π ^ 3 * f ^ 3 * Ss / (3 * ep * hh * cc ^ 3 * gu) / (8 * π * hh * f ^ 3 / cc ^ 3) = 2 * π ^ 2 * Ss / (3 * ep * hh ^ 2 * gu) := by
  field_simp
  ring

/-- For y > 0 and nonzero denominators, the expressions for A, B_abs and B_em satisfy A/((gl/gu)·exp(y)·B_abs − B_em) = 8πhν³/(c³(exp(y) − 1)). The right side is the energy density per unit frequency for a mean photon number 1/(exp(y) − 1) per mode. -/
theorem einstein_coefficient_quotient_has_planck_form (hh ep cc f Ss gu gl y : ℝ) (hhh : 0 < hh) (hep : 0 < ep) (hcc : 0 < cc) (hf : 0 < f)
    (hSs : 0 < Ss) (hgu : 0 < gu) (hgl : 0 < gl) (hy : 0 < y)
    (hne : gl / gu * exp y * 2 * π ^ 2 * Ss / (3 * ep * hh ^ 2 * gl) - 2 * π ^ 2 * Ss / (3 * ep * hh ^ 2 * gu) ≠ 0)
    (hne1 : cc ^ 3 * (exp y - 1) ≠ 0) :
    16 * π ^ 3 * f ^ 3 * Ss / (3 * ep * hh * cc ^ 3 * gu) / (gl / gu * exp y * 2 * π ^ 2 * Ss / (3 * ep * hh ^ 2 * gl) - 2 * π ^ 2 * Ss / (3 * ep * hh ^ 2 * gu)) = 8 * π * hh * f ^ 3 / (cc ^ 3 * (exp y - 1)) := by
  field_simp
  ring

end EinsteinAAndBCoefficientsOf
